import Mathlib

/-!
# Time-step error of diffusion Monte Carlo for hydrogenic electrons

Independent nonrelativistic electrons, each in the ground state of a point charge Z with binding energy Z²/2 (Hartree atomic units), are treated by diffusion Monte Carlo with a common trial shape ψ(Zr). Rescaling lengths gives the energy error at time step τ as Z²·f(Z²τ). It is assumed that f is linear, f(x) = ca·x, with slope ca > 0, so the error is ca·Z⁴·τ. The symbol ea is a target absolute energy error, and da is a target error relative to the binding energy.

For a core and a valence electron with a product trial function, Za and Zb are their (effective) charges and ta and tb their time steps. The errors add to ca·(Za⁴·ta + Zb⁴·tb). With all moves assumed equally expensive, the cost per unit imaginary time is 1/ta + 1/tb. All quantities are positive. The theorems are algebraic steps within this model.
-/

open Real

namespace TimeStepErrorOfDiffusionMonte

/-- At the time step τ = da/(2·ca·Z²), the linear time-step error divided by the binding energy Z²/2 equals da. -/
theorem inverse_square_step_gives_target_relative_error (Z ca da : ℝ) (hZ : 0 < Z) (hca : 0 < ca) (hda : 0 < da) :
    Z ^ 2 * ca * (Z ^ 2 * (da / (2 * ca * Z ^ 2))) / (Z ^ 2 / 2) = da := by
  field_simp

/-- At the time step τ = ea/(ca·Z⁴), the linear time-step error equals ea. -/
theorem inverse_fourth_power_step_gives_target_absolute_error (Z ca ea : ℝ) (hZ : 0 < Z) (hca : 0 < ca) (hea : 0 < ea) :
    Z ^ 2 * ca * (Z ^ 2 * (ea / (ca * Z ^ 4))) = ea := by
  field_simp

/-- For two electrons, the cost per unit imaginary time multiplied by the total error divided by the slope ca equals the step-independent term (Za² + Zb²)² plus (Za²·ta − Zb²·tb)²/(ta·tb). -/
theorem cost_times_total_error_decomposition (Za Zb ta tb : ℝ) (hZa : 0 < Za) (hZb : 0 < Zb) (hta : 0 < ta) (htb : 0 < tb) :
    (1 / ta + 1 / tb) * (Za ^ 4 * ta + Zb ^ 4 * tb) = (Za ^ 2 + Zb ^ 2) ^ 2 + (Za ^ 2 * ta - Zb ^ 2 * tb) ^ 2 / (ta * tb) := by
  field_simp
  ring

end TimeStepErrorOfDiffusionMonte
